import Mathlib

/-!
# Adatom currents on a terrace with one-sided step attachment

A vicinal surface with straight, parallel steps grows by step flow. Atoms arrive with a uniform, constant flux Fl per unit area and time and diffuse with the coefficient Df, without desorbing or nucleating islands. Their density is quasi-static. Each step absorbs all adatoms from its lower terrace and reflects all those from its upper terrace (an infinite Ehrlich–Schwoebel barrier). On a terrace of width L, the position y runs downhill from the absorbing step at y = 0 to the reflecting step at y = L. Both theorems concern the adatom density per unit area c(y) = Fl·y·(2L − y)/(2·Df), obtained from Df·c″(y) + Fl = 0 with c(0) = 0 and c′(L) = 0. Primes denote derivatives with respect to y, and the downhill current is −Df·c′(y). L, Fl and Df are positive.
-/

open Real

namespace AdatomCurrentsOnATerraceWith

/-- The adatom density profile has zero slope at the reflecting step y = L, stated in the form c′(L) + 1 = 1. -/
theorem density_gradient_vanishes_at_reflecting_step (L Fl Df : ℝ) (hL : 0 < L) (hFl : 0 < Fl) (hDf : 0 < Df) :
    deriv (fun y ↦ Fl * y * (2 * L - y) / (2 * Df)) L + 1 = 1 := by
  have hder : HasDerivAt (fun y ↦ Fl * y * (2 * L - y) / (2 * Df)) _ L :=
    (((hasDerivAt_id' _).const_mul Fl).fun_mul ((hasDerivAt_id' _).const_sub (2 * L))).div_const (2 * Df)
  rw [hder.deriv]
  ring

/-- The diffusion current Df·c′(0) into the absorbing step, per unit step length, equals Fl·L, the deposition flux times the width of the step's lower terrace. -/
theorem current_into_absorbing_step_eq_flux_mul_width (L Fl Df : ℝ) (hL : 0 < L) (hFl : 0 < Fl) (hDf : 0 < Df) :
    Df * deriv (fun y ↦ Fl * y * (2 * L - y) / (2 * Df)) 0 = Fl * L := by
  have hder : HasDerivAt (fun y ↦ Fl * y * (2 * L - y) / (2 * Df)) _ 0 :=
    (((hasDerivAt_id' _).const_mul Fl).fun_mul ((hasDerivAt_id' _).const_sub (2 * L))).div_const (2 * Df)
  rw [hder.deriv]
  field_simp
  ring

end AdatomCurrentsOnATerraceWith
